import Mathlib

/-!
# Flexural plate waves locked to a moving splitting front

A straight splitting front moves along +x at constant speed v through a thin, uniform, isotropic plate; its effect on stiffness and mass is neglected. Small flexural waves of wavenumber k have angular frequency ω = Bk², where B = √(D/(ρh)), with bending stiffness D, density ρ and thickness h. A wave keeps constant phase at the front when ω = kv, that is, v = Bk. Reflection from a stationary, linear, lossless edge preserves ω and k; the edge's evanescent field is left out. The reflected wave travels at angle th (θ) to +x, so along the line y = 0 its phase is kx cos θ − ωt. In the second theorem, x is the front's position, reached at time t = x/v = x/(Bk).
-/

open Real

namespace FlexuralPlateWavesLockedToA

/-- The derivative of the flexural frequency ω = Bk² with respect to the wavenumber k, the group velocity, equals 2Bk. -/
theorem flexural_group_velocity (k B : ℝ) (hk : 0 < k) (hB : 0 < B) :
    deriv (fun k ↦ B * k ^ 2) k = 2 * B * k := by
  have hder : HasDerivAt (fun k ↦ B * k ^ 2) _ k :=
    ((hasDerivAt_id' _).fun_pow 2).const_mul B
  rw [hder.deriv]
  ring

/-- For the locked wave reflected into direction θ, the phase kx cos θ − Bk²t on the line y = 0, taken at the time t = x/(Bk) when the front reaches x, equals −k(1 − cos θ)x. -/
theorem reflected_wave_phase_at_front (x k B th : ℝ) (hx : 0 < x) (hk : 0 < k) (hB : 0 < B) (hth : 0 < th) :
    k * x * cos th - B * k ^ 2 * (x / (B * k)) = (-k) * (1 - cos th) * x := by
  field_simp
  ring

end FlexuralPlateWavesLockedToA
